import Mathlib

/-!
# Two electrons above a grounded metal plane: image distance and image force

Two electrons are at heights x and y above the flat surface of a grounded ideal conductor, and q is their lateral distance, measured parallel to the surface. All three lengths are positive. Forces are electrostatic. The effect of the metal is described by mirror charges: the electron at height y has an image of charge +e at depth y below the surface, and likewise for the electron at height x. The distance between the two electrons is √(q² + (x − y)²), and the distance from one electron to the image of the other is √(q² + (x + y)²). The term −1/√(q² + (x + y)²) is the contribution of these images to the interaction energy of the two electrons, in units of e²/(4πε₀). The attraction of each electron to its own image is not included.
-/

open Real

namespace TwoElectronsAboveAGroundedMetal

/-- The squared distance from one electron to the image of the other equals the squared distance between the two electrons plus four times the product of their heights. -/
theorem image_distance_sq_eq_electron_distance_sq_add (x y q : ℝ) (hx : 0 < x) (hy : 0 < y) (hq : 0 < q) :
    q ^ 2 + (x + y) ^ 2 = q ^ 2 + (x - y) ^ 2 + 4 * x * y := by
  ring

/-- The negative derivative of the image term −1/√(q² + (x + y)²) with respect to the height x is −(x + y)/(√(q² + (x + y)²))³. This is the force component perpendicular to the surface, divided by e²/(4πε₀), that the image of the other electron exerts on the electron at height x. -/
theorem normal_force_from_image_of_other_electron (x y q : ℝ) (hx : 0 < x) (hy : 0 < y) (hq : 0 < q) :
    -deriv (fun x ↦ (-1) / √(q ^ 2 + (x + y) ^ 2)) x = (-(x + y)) / (√(q ^ 2 + (x + y) ^ 2)) ^ 3 := by
  have hder : HasDerivAt (fun x ↦ (-1) / √(q ^ 2 + (x + y) ^ 2)) _ x :=
    (hasDerivAt_const _ (-1)).fun_div (((((hasDerivAt_id' _).add_const y).fun_pow 2).const_add (q ^ 2)).sqrt (by positivity)) (by positivity)
  rw [hder.deriv]
  ring

end TwoElectronsAboveAGroundedMetal
